import Mathlib

/-!
# Damping of concentration fluctuations in a blend tank

A well-mixed tank of constant volume is fed and drained with a silica slurry at a constant volumetric flow. Volumes add on mixing, and no silica is lost or gained inside the tank. The inlet concentration fluctuates about a constant mean as a stationary random function whose autocovariance decays exponentially with the time lag.

tau is the residence time, the tank volume divided by the flow, and tc is the correlation time of the inlet concentration. w is the angular frequency. lag is the time lag, and corr is the autocovariance of the outlet concentration at this lag divided by the outlet variance. x is the ratio tau/tc, and 1/(1 + x) is the outlet variance divided by the inlet variance.
-/

open Real

namespace DampingOfConcentrationFluctuationsInA

/-- For tc different from tau, the product of the inlet spectrum's frequency factor 1/(1 + w²tc²) and the tank's power response 1/(1 + w²tau²) separates into a difference of two terms, one containing only tc and w and the other only tau and w, divided by tc² − tau². -/
theorem outlet_spectrum_partial_fractions (tau tc w : ℝ) (htau : 0 < tau) (htc : 0 < tc) (hw : 0 < w) (hne : tc ^ 2 - tau ^ 2 ≠ 0) :
    1 / ((1 + w ^ 2 * tc ^ 2) * (1 + w ^ 2 * tau ^ 2)) = (tc ^ 2 / (1 + w ^ 2 * tc ^ 2) - tau ^ 2 / (1 + w ^ 2 * tau ^ 2)) / (tc ^ 2 - tau ^ 2) := by
  field_simp
  ring

/-- For tc different from tau and a positive lag, the stated two-exponential form of the normalised outlet autocovariance satisfies the differential equation tau · d(corr)/d(lag) + corr = exp(−lag/tc). -/
theorem outlet_autocovariance_satisfies_lag_equation (tau tc lag corr : ℝ) (htau : 0 < tau) (htc : 0 < tc) (hlag : 0 < lag)
    (hne : tc - tau ≠ 0)
    (ecorr : corr = (tc * exp ((-lag) / tc) - tau * exp ((-lag) / tau)) / (tc - tau)) :
    tau * deriv (fun lag ↦ (tc * exp ((-lag) / tc) - tau * exp ((-lag) / tau)) / (tc - tau)) lag + corr = exp ((-lag) / tc) := by
  subst ecorr
  have hder : HasDerivAt (fun lag ↦ (tc * exp ((-lag) / tc) - tau * exp ((-lag) / tau)) / (tc - tau)) _ lag :=
    ((((hasDerivAt_id' _).fun_neg.div_const tc).exp.const_mul tc).fun_sub (((hasDerivAt_id' _).fun_neg.div_const tau).exp.const_mul tau)).div_const (tc - tau)
  rw [hder.deriv]
  field_simp
  ring

/-- The derivative of the outlet-to-inlet variance ratio 1/(1 + x) with respect to x, the residence time divided by the inlet correlation time, is −1/(1 + x)². -/
theorem deriv_variance_ratio_wrt_residence_time_ratio (x : ℝ) (hx : 0 < x) :
    deriv (fun x ↦ 1 / (1 + x)) x = (-1) / (1 + x) ^ 2 := by
  have hder : HasDerivAt (fun x ↦ 1 / (1 + x)) _ x :=
    (hasDerivAt_const _ 1).fun_div ((hasDerivAt_id' _).const_add 1) (by positivity)
  rw [hder.deriv]
  ring

end DampingOfConcentrationFluctuationsInA
